import Mathlib

/-!
# Load balance in synchronous parallel kinetic Monte Carlo

A kinetic Monte Carlo simulation is divided into P ≥ 2 domains that advance in common cycles, with one attempt per domain and cycle. An attempt is a real event or a null event. The domains hold independent Poisson numbers of mobile defects with mean n, all defects have the same total event rate, and the largest total rate of a domain sets the common rate.

Ls = ln P is the natural logarithm of the number of domains. The factor b sets a threshold n + b√(2n·Ls) for the number of defects in a domain. The useful fraction, expected real events divided by expected attempts over many configurations, is at least 1/(1 + x + x²/6) with x = √(2 ln P/n). For a required useful fraction U₀ between 0 and 1, g = 1/U₀ − 1, and x0 = 3(√(1 + 2g/3) − 1) is the limit set for x.
-/

open Real

namespace LoadBalanceInSynchronousParallelKinetic

/-- The logarithm Ls of the number of domains, minus the exponent (b√Ls + √2)² from the lower bound on the probability that a domain reaches the threshold, equals (1 − b²)Ls − 2√2·b√Ls − 2. -/
theorem log_domain_number_minus_tail_exponent (b Ls : ℝ) (hb : 0 < b) (hLs : 0 < Ls) :
    Ls - (b * √Ls + √2) ^ 2 = (1 - b ^ 2) * Ls - 2 * √2 * b * √Ls - 2 := by
  grind

/-- The limit x0 = 3(√(1 + 2g/3) − 1) satisfies the quadratic equation x0 + x0²/6 = g, where g is set by the required useful fraction. -/
theorem excess_limit_solves_useful_fraction_quadratic (g x0 : ℝ) (hg : 0 < g) (ex0 : x0 = 3 * (√(1 + 2 * g / 3) - 1)) :
    x0 + x0 ^ 2 / 6 = g := by
  subst ex0
  grind

end LoadBalanceInSynchronousParallelKinetic
